import Mathlib

/-!
# Contrast and word length of a parallel flash content-addressable row

Ns identical flash cells at one temperature share a match line, and their currents add. Each draws I_on on a mismatch and I_off on a match; Rs = I_on/I_off at the search temperature. With x mismatches, the line current in units of I_off is x·Rs + (Ns − x). The contrast, single-mismatch over full-match current, is (Rs + x − 1)/x, where x now denotes the word length (number of cells). Counts are treated as real numbers. Ms is the required contrast; Rq is the on/off ratio at another temperature, used to size the row.

Assuming constant on current and thermally activated off current, the ratio at absolute temperature t is Rs·exp(a(1/t − 1/th)). Here Rs is the ratio at the hot temperature th, and a = E/k is the activation energy over Boltzmann's constant.
-/

open Real

namespace ContrastAndWordLengthOfA

/-- The line current in units of I_off has derivative Rs − 1 with respect to the number of mismatches x. -/
theorem line_current_slope_in_mismatch_count (x Ns Rs : ℝ) (hx : 0 < x) (hNs : 0 < Ns) (hRs : 0 < Rs) :
    deriv (fun x ↦ x * Rs + (Ns - x)) x = Rs - 1 := by
  have hder : HasDerivAt (fun x ↦ x * Rs + (Ns - x)) _ x :=
    ((hasDerivAt_id' _).mul_const Rs).fun_add ((hasDerivAt_id' _).const_sub Ns)
  rw [hder.deriv]
  ring

/-- The contrast has derivative −(Rs − 1)/x² with respect to the word length x. -/
theorem contrast_slope_in_word_length (x Rs : ℝ) (hx : 0 < x) (hRs : 0 < Rs) :
    deriv (fun x ↦ (Rs + x - 1) / x) x = (-(Rs - 1)) / x ^ 2 := by
  have hder : HasDerivAt (fun x ↦ (Rs + x - 1) / x) _ x :=
    (((hasDerivAt_id' _).const_add Rs).sub_const 1).fun_div (hasDerivAt_id' _) (by positivity)
  rw [hder.deriv]
  ring

/-- At the unrounded word length (Rs − 1)/(Ms − 1), with Ms ≠ 1 and this length nonzero, the contrast equals the required factor Ms. -/
theorem contrast_equals_required_factor_at_length_bound (Rs Ms : ℝ) (hRs : 0 < Rs) (hMs : 0 < Ms) (hne : (Rs - 1) / (Ms - 1) ≠ 0)
    (hne1 : Ms - 1 ≠ 0) :
    (Rs + (Rs - 1) / (Ms - 1) - 1) / ((Rs - 1) / (Ms - 1)) = Ms := by
  grind

/-- For a cell with constant on current and thermally activated off current, the logarithm of the on/off ratio has derivative −a/t² with respect to the temperature t. -/
theorem log_on_off_ratio_slope_in_temperature (t th a Rs : ℝ) (ht : 0 < t) (hth : 0 < th) (ha : 0 < a) (hRs : 0 < Rs) :
    deriv (fun t ↦ log (Rs * exp (a * (1 / t - 1 / th)))) t = (-a) / t ^ 2 := by
  have hder : HasDerivAt (fun t ↦ log (Rs * exp (a * (1 / t - 1 / th)))) _ t :=
    (((((hasDerivAt_const _ 1).fun_div (hasDerivAt_id' _) (by positivity)).sub_const (1 / th)).const_mul a).exp.const_mul Rs).log (by positivity)
  rw [hder.deriv]
  field_simp
  ring

/-- If a row has the unrounded length (Rq − 1)/(Ms − 1), with Rq ≠ 1 and Ms ≠ 1, but is searched at on/off ratio Rs, the relative rise in current caused by one mismatch (the contrast minus 1) is (Ms − 1)(Rs − 1)/(Rq − 1). -/
theorem relative_current_rise_of_row_sized_with_other_ratio (Rs Rq Ms : ℝ) (hRs : 0 < Rs) (hRq : 0 < Rq) (hMs : 0 < Ms)
    (hne : (Rq - 1) / (Ms - 1) ≠ 0) (hne1 : Ms - 1 ≠ 0) (hne2 : Rq - 1 ≠ 0) :
    (Rs + (Rq - 1) / (Ms - 1) - 1) / ((Rq - 1) / (Ms - 1)) - 1 = (Ms - 1) * (Rs - 1) / (Rq - 1) := by
  field_simp
  ring

end ContrastAndWordLengthOfA
